import Mathlib

/-!
# Site occupation under ion-stimulated desorption with readsorption

Ions arriving at constant flux J eject CO from a wall with independent sites, each holding at most one molecule and all initially full. During a dose dD, a molecule on a site of cross section σ is ejected with probability σ dD. Empty sites refill from the residual gas at the constant rate 1/τ, that is, b = 1/(Jτ) per dose. With c the scale (an area) of the cross-section distribution, the dimensionless variables are x = cD (dose), u = σ/c (cross section) and ep = b/c (refill rate per dose).

The occupied fraction θ of the sites with cross section u obeys the site balance dθ/dx = −u·θ + ep·(1 − θ). The theorems concern the expression θ = (ep + u·exp(−(u + ep)·x))/(u + ep), for x > 0 and u > 0.
-/

open Real

namespace SiteOccupationUnderIonStimulatedDesorption

/-- For a positive refill rate ep, the occupation θ satisfies the site balance: its derivative with respect to the dose x is the ejection term −u·θ plus the refill term ep·(1 − θ). -/
theorem occupation_satisfies_site_balance (x u ep : ℝ) (hx : 0 < x) (hu : 0 < u) (hep : 0 < ep) :
    deriv (fun x ↦ (ep + u * exp ((-(u + ep)) * x)) / (u + ep)) x = (-u) * (ep + u * exp ((-(u + ep)) * x)) / (u + ep) + ep * (1 - (ep + u * exp ((-(u + ep)) * x)) / (u + ep)) := by
  have hder : HasDerivAt (fun x ↦ (ep + u * exp ((-(u + ep)) * x)) / (u + ep)) _ x :=
    ((((hasDerivAt_id' _).const_mul (-(u + ep))).exp.const_mul u).const_add ep).div_const (u + ep)
  rw [hder.deriv]
  field_simp
  ring

/-- For a positive refill rate ep, the derivative of the occupation θ with respect to the dose x is −u·exp(−(u + ep)·x). -/
theorem occupation_dose_derivative (x u ep : ℝ) (hx : 0 < x) (hu : 0 < u) (hep : 0 < ep) :
    deriv (fun x ↦ (ep + u * exp ((-(u + ep)) * x)) / (u + ep)) x = (-u) * exp ((-(u + ep)) * x) := by
  have hder : HasDerivAt (fun x ↦ (ep + u * exp ((-(u + ep)) * x)) / (u + ep)) _ x :=
    ((((hasDerivAt_id' _).const_mul (-(u + ep))).exp.const_mul u).const_add ep).div_const (u + ep)
  rw [hder.deriv]
  field_simp

/-- At fixed dose x and cross section u, the derivative of the occupation θ with respect to the refill rate ep, taken at ep = 0 (no resupply), is (1 − exp(−u·x))/u − x·exp(−u·x). -/
theorem occupation_first_order_coefficient_in_refill_rate (x u : ℝ) (hx : 0 < x) (hu : 0 < u) (hne : u + 0 ≠ 0) :
    deriv (fun ep ↦ (ep + u * exp ((-(u + ep)) * x)) / (u + ep)) 0 = (1 - exp ((-u) * x)) / u - x * exp ((-u) * x) := by
  have hder : HasDerivAt (fun ep ↦ (ep + u * exp ((-(u + ep)) * x)) / (u + ep)) _ 0 :=
    ((hasDerivAt_id' _).fun_add ((((hasDerivAt_id' _).const_add u).fun_neg.mul_const x).exp.const_mul u)).fun_div ((hasDerivAt_id' _).const_add u) (by positivity)
  rw [hder.deriv]
  field_simp
  ring

end SiteOccupationUnderIonStimulatedDesorption
